import Mathlib

/-!
# Equilibrium shifts in a reacting ideal gas at fixed pressure

An ideal gas mixture at fixed temperature T and pressure p is in equilibrium with respect to one reaction. Three species react, and a fourth is inert. Their amounts in the mixture are b1, b2, b3 and b4 (inert), with total nn. The stoichiometric numbers v1, v2, v3 are negative for reactants and positive for products, and dv is their sum. G₂ is the second derivative of the Gibbs energy with respect to the extent of reaction, at fixed T, p and supplied amounts. Where only b1 and w appear, w is the total amount of all species other than species 1.

The example is ethane cracking, C₂H₆ ⇌ C₂H₄ + H₂, with 1 mol of ethane and r mol of inert steam supplied; a is the fraction of ethane converted at equilibrium.
-/

open Real

namespace EquilibriumShiftsInAReactingIdeal

/-- G₂/(RT), which is the sum of v²/b over the reacting species minus dv²/nn, equals a sum of squares weighted with the amounts of all four species. -/
theorem gibbs_curvature_as_weighted_sum_of_squares (v1 v2 v3 b1 b2 b3 b4 dv nn : ℝ) (hb1 : 0 < b1) (hb2 : 0 < b2) (hb3 : 0 < b3)
    (hb4 : 0 < b4) (edv : dv = v1 + v2 + v3) (enn : nn = b1 + b2 + b3 + b4) :
    b1 * (v1 / b1 - dv / nn) ^ 2 + b2 * (v2 / b2 - dv / nn) ^ 2 + b3 * (v3 / b3 - dv / nn) ^ 2 + b4 * (dv / nn) ^ 2 = v1 ^ 2 / b1 + v2 ^ 2 / b2 + v3 ^ 2 / b3 - dv ^ 2 / nn := by
  subst enn edv
  field_simp
  ring

/-- The amount of species 1 that the reaction forms per mole of it added, multiplied by G₂/(RT), equals −v1²/b1 times the bracket 1 − (dv/v1)·x, where x = b1/nn is the mole fraction of species 1. -/
theorem response_to_added_species_factored (v1 v2 v3 b1 b2 b3 b4 dv nn : ℝ) (hb1 : 0 < b1) (hb2 : 0 < b2) (hb3 : 0 < b3)
    (hb4 : 0 < b4) (hne : v1 ≠ 0) (edv : dv = v1 + v2 + v3) (enn : nn = b1 + b2 + b3 + b4) :
    (-v1) * (v1 / b1 - dv / nn) = (-(v1 ^ 2 / b1)) * (1 - dv / v1 * b1 / nn) := by
  subst enn edv
  field_simp

/-- When the amount of species 1 grows and the amounts of all others stay fixed, its mole fraction x has the derivative (1 − x)/(b1 + w) with respect to b1. -/
theorem deriv_mole_fraction_with_other_amounts_fixed (b1 w : ℝ) (hb1 : 0 < b1) (hw : 0 < w) :
    deriv (fun b1 ↦ b1 / (b1 + w)) b1 = (1 - b1 / (b1 + w)) / (b1 + w) := by
  have hder : HasDerivAt (fun b1 ↦ b1 / (b1 + w)) _ b1 :=
    (hasDerivAt_id' _).fun_div ((hasDerivAt_id' _).add_const w) (by positivity)
  rw [hder.deriv]
  field_simp

/-- The change of the equilibrium ethane conversion per mole of steam added, written as the dilution term 1/(1 + r + a) divided by G₂/(RT), simplifies to a(1 − a)/(2 + (2 − a)r). -/
theorem ethane_conversion_shift_with_steam_simplified (a r : ℝ) (ha : 0 < a) (hr : 0 < r) (hne : 1 / (1 - a) + 2 / a - 1 / (1 + r + a) ≠ 0)
    (hne1 : 1 - a ≠ 0) (hne2 : 2 + (2 - a) * r ≠ 0) :
    1 / (1 + r + a) / (1 / (1 - a) + 2 / a - 1 / (1 + r + a)) = a * (1 - a) / (2 + (2 - a) * r) := by
  field_simp
  ring

end EquilibriumShiftsInAReactingIdeal
